import Mathlib

/-!
# Telegraph noise spectrum and energy barriers of a superparamagnetic tunnel junction

A junction's resistance jumps between two levels, a stationary process with constant, memoryless rates. Here a and b are the mean dwell times in the parallel and antiparallel states, d is the full resistance step, and w = 2πf is the angular frequency. The variance is σ² = d²ab/(a+b)², the correlation decay rate is λ = 1/a + 1/b, and the one-sided resistance spectrum is taken as 4σ²λ/(λ²+w²).

The free layer is modelled as a single moment. Here x is the easy-axis component of its unit direction, and hh is the applied easy-axis field divided by the anisotropy field. Its in-plane energy, in units of the zero-field barrier, is 1 − x² − 2·hh·x. For |hh| < 1, the minima are x = 1 (parallel) and x = −1 (antiparallel), and the saddle is x = −hh.
-/

open Real

namespace TelegraphNoiseSpectrumAndEnergyBarriers

/-- For positive dwell times, resistance step and angular frequency, the Lorentzian 4σ²λ/(λ² + w²) equals 4d²/[(a + b)((1/a + 1/b)² + w²)]. -/
theorem lorentzian_spectrum_in_terms_of_dwell_times (a b d w : ℝ) (ha : 0 < a) (hb : 0 < b) (hd : 0 < d) (hw : 0 < w) :
    4 * d ^ 2 * a * b / (a + b) ^ 2 * (1 / a + 1 / b) / ((1 / a + 1 / b) ^ 2 + w ^ 2) = 4 * d ^ 2 / ((a + b) * ((1 / a + 1 / b) ^ 2 + w ^ 2)) := by
  field_simp
  ring

/-- For positive x and hh, the reduced in-plane energy 1 − x² − 2·hh·x equals 1 + hh² − (x + hh)². -/
theorem in_plane_energy_completed_square (x hh : ℝ) (hx : 0 < x) (hhh : 0 < hh) :
    1 - x ^ 2 - 2 * hh * x = 1 + hh ^ 2 - (x + hh) ^ 2 := by
  ring

/-- For a positive reduced field hh, the reduced energy expression at x = −hh minus its value in the parallel state x = 1 equals (1 + hh)². -/
theorem barrier_expression_from_parallel_state (hh : ℝ) (hhh : 0 < hh) :
    1 - (-hh) ^ 2 - 2 * hh * (-hh) - (1 - 1 ^ 2 - 2 * hh * 1) = (1 + hh) ^ 2 := by
  ring

/-- For a positive reduced field hh, the reduced energy expression at x = −hh minus its value in the antiparallel state x = −1 equals (1 − hh)². -/
theorem barrier_expression_from_antiparallel_state (hh : ℝ) (hhh : 0 < hh) :
    1 - (-hh) ^ 2 - 2 * hh * (-hh) - (1 - (-1) ^ 2 - 2 * hh * (-1)) = (1 - hh) ^ 2 := by
  ring

end TelegraphNoiseSpectrumAndEnergyBarriers
